import Mathlib

/-!
# Edge stresses of a free elastic disk with uniform Gaussian curvature

An initially flat, thin, homogeneous, isotropic, linearly elastic disk, such as a wafer, is bent with small slopes to a uniform Gaussian curvature. Its edge is free of traction, and tension is positive. Rs is the radius of the disk, Es is its Young's modulus, and Kg is the Gaussian curvature, the product of the two principal curvatures. All three are assumed positive in the theorems.

Strain compatibility, Hooke's law for plane stress and in-plane equilibrium give the midplane stress that the curvature adds at distance r from the centre. Its radial component is σr = Es·Kg·(Rs² − r²)/16, and its hoop component is σθ = Es·Kg·(Rs² − 3r²)/16. These two profiles are taken as given here, and the theorems evaluate them at the edge, r = Rs.
-/

open Real

namespace EdgeStressesOfAFreeElastic

/-- At the edge r = Rs, the radial stress profile Es·Kg·(Rs² − r²)/16 is zero. -/
theorem radial_stress_vanishes_at_edge (Rs Es Kg : ℝ) (hRs : 0 < Rs) (hEs : 0 < Es) (hKg : 0 < Kg) :
    Es * Kg * (Rs ^ 2 - Rs ^ 2) / 16 = 0 := by
  ring

/-- At the edge r = Rs, the hoop stress profile Es·Kg·(Rs² − 3r²)/16 equals −Es·Kg·Rs²/8. -/
theorem hoop_stress_at_edge (Rs Es Kg : ℝ) (hRs : 0 < Rs) (hEs : 0 < Es) (hKg : 0 < Kg) :
    Es * Kg * (Rs ^ 2 - 3 * Rs ^ 2) / 16 = (-Es) * Kg * Rs ^ 2 / 8 := by
  ring

end EdgeStressesOfAFreeElastic
